import Mathlib

/-!
# Thinning of a spun resist film by outflow and evaporation

A thin, flat Newtonian resist film of uniform composition turns with a wafer, with no slip at the wafer and no shear at its surface. Centrifugal outflow removes solvent and solids; evaporation removes only solvent.

Here zz is the height above the wafer, rr the distance from the axis, hh the film thickness, rh the density, om the angular speed and et the dynamic viscosity. Kf = 2·rh·om²/(3η₀) is the outflow coefficient at the starting viscosity η₀, and gv = et/η₀. Without evaporation, hflow is the thickness at time tt, starting from hini. The solvent volume evaporating per area and time is ev. Sv is the solids volume per area, so Sv/hh is the solids volume fraction. Sdot, hdot and phidot are the time derivatives of Sv, hh and Sv/hh; the balances for Sdot and hdot are premises.
-/

open Real

namespace ThinningOfASpunResistFilm

/-- The radial velocity profile rh·om²·rr·(hh·zz − zz²/2)/et has the derivative rh·om²·rr·(hh − zz)/et with respect to the height zz. -/
theorem shear_rate_of_radial_velocity_profile (zz hh rr rh om et : ℝ) (hzz : 0 < zz) (hhh : 0 < hh) (hrr : 0 < rr) (hrh : 0 < rh)
    (hom : 0 < om) (het : 0 < et) :
    deriv (fun zz ↦ rh * om ^ 2 * rr * (hh * zz - zz ^ 2 / 2) / et) zz = rh * om ^ 2 * rr * (hh - zz) / et := by
  have hder : HasDerivAt (fun zz ↦ rh * om ^ 2 * rr * (hh * zz - zz ^ 2 / 2) / et) _ zz :=
    ((((hasDerivAt_id' _).const_mul hh).fun_sub (((hasDerivAt_id' _).fun_pow 2).div_const 2)).const_mul (rh * om ^ 2 * rr)).div_const et
  rw [hder.deriv]
  ring

/-- The thickness hflow = 1/√(1/hini² + 2·Kf·tt) satisfies the equation for thinning by outflow alone: its derivative with respect to the time tt is −Kf·hflow³. -/
theorem thickness_without_evaporation_solves_thinning_equation (tt hini Kf hflow : ℝ) (htt : 0 < tt) (hhini : 0 < hini) (hKf : 0 < Kf)
    (ehflow : hflow = 1 / √(1 / hini ^ 2 + 2 * Kf * tt)) :
    deriv (fun tt ↦ 1 / √(1 / hini ^ 2 + 2 * Kf * tt)) tt = (-Kf) * hflow ^ 3 := by
  subst ehflow
  have hder : HasDerivAt (fun tt ↦ 1 / √(1 / hini ^ 2 + 2 * Kf * tt)) _ tt :=
    (hasDerivAt_const _ 1).fun_div ((((hasDerivAt_id' _).const_mul (2 * Kf)).const_add (1 / hini ^ 2)).sqrt (by positivity)) (by positivity)
  rw [hder.deriv]
  ring

/-- Given the solids balance Sdot = −(Sv/hh)·Kf·hh³/gv and the volume balance hdot = −Kf·hh³/gv − ev, the chain rule gives the rate of change of the solids fraction Sv/hh as phidot = (Sv/hh)·ev/hh. -/
theorem solids_fraction_rate_from_solids_and_volume_balances (hh ev Kf Sv gv Sdot hdot phidot : ℝ) (hhh : 0 < hh) (hev : 0 < ev) (hKf : 0 < Kf)
    (hSv : 0 < Sv) (hgv : 0 < gv) (eSdot : Sdot = (-(Sv / hh)) * Kf * hh ^ 3 / gv)
    (ehdot : hdot = (-Kf) * hh ^ 3 / gv - ev)
    (ephidot : phidot = deriv (fun Sv ↦ Sv / hh) Sv * Sdot + deriv (fun hh ↦ Sv / hh) hh * hdot) :
    phidot = Sv / hh * ev / hh := by
  subst ephidot ehdot eSdot
  have hder1 : HasDerivAt (fun Sv ↦ Sv / hh) _ Sv :=
    (hasDerivAt_id' _).div_const hh
  have hder2 : HasDerivAt (fun hh ↦ Sv / hh) _ hh :=
    (hasDerivAt_const _ Sv).fun_div (hasDerivAt_id' _) (by positivity)
  rw [hder1.deriv, hder2.deriv]
  ring

end ThinningOfASpunResistFilm
